import Mathlib

/-!
# Electron gas in an AlGaN/GaN heterostructure: threshold and density slope

An undoped, uniform AlGaN barrier of thickness sd and absolute permittivity se lies on GaN. The aluminium fraction is sx, and the positive bound polarisation charge per area at the heterojunction is sa·sx. The surface barrier in volts minus the conduction-band offset divided by the elementary charge sq is s0 + s1·sx. The structure is in equilibrium, the barrier contains no free or fixed charge, and the field below the channel electrons is zero. The band edge of an occupied channel lies at the Fermi level.

The abbreviation sK stands for sa·sd − se·s1. For sK > 0 the electron gas appears at the threshold fraction se·s0/sK. Above it, the number of electrons per area is sK·(sx − se·s0/sK)/(sq·sd). These two expressions are taken as given and differentiated here.
-/

open Real

namespace ElectronGasInAnAlganGan

/-- The derivative of the threshold aluminium fraction with respect to the barrier thickness is −sa·se·s0/sK². -/
theorem deriv_threshold_fraction_wrt_barrier_thickness (sa sd se s0 s1 sK : ℝ) (hsa : 0 < sa) (hsd : 0 < sd) (hse : 0 < se) (hs0 : 0 < s0)
    (hne : sa * sd - se * s1 ≠ 0) (hne1 : sK ^ 2 ≠ 0) (esK : sK = sa * sd - se * s1) :
    deriv (fun sd ↦ se * s0 / (sa * sd - se * s1)) sd = (-sa) * se * s0 / sK ^ 2 := by
  subst esK
  have hder : HasDerivAt (fun sd ↦ se * s0 / (sa * sd - se * s1)) _ sd :=
    (hasDerivAt_const _ (se * s0)).fun_div (((hasDerivAt_id' _).const_mul sa).sub_const (se * s1)) hne
  rw [hder.deriv]
  ring

/-- The derivative of the expression for the electron density above threshold with respect to the aluminium fraction is sK/(sq·sd). -/
theorem deriv_electron_density_wrt_aluminium_fraction (sa sd se sq s0 sx s1 sK : ℝ) (hsa : 0 < sa) (hsd : 0 < sd) (hse : 0 < se) (hsq : 0 < sq)
    (hs0 : 0 < s0) (hsx : 0 < sx) (hne : sa * sd - se * s1 ≠ 0)
    (esK : sK = sa * sd - se * s1) :
    deriv (fun sx ↦ (sa * sd - se * s1) * (sx - se * s0 / (sa * sd - se * s1)) / (sq * sd)) sx = sK / (sq * sd) := by
  subst esK
  have hder : HasDerivAt (fun sx ↦ (sa * sd - se * s1) * (sx - se * s0 / (sa * sd - se * s1)) / (sq * sd)) _ sx :=
    (((hasDerivAt_id' _).sub_const (se * s0 / (sa * sd - se * s1))).const_mul (sa * sd - se * s1)).div_const (sq * sd)
  rw [hder.deriv]
  ring

end ElectronGasInAnAlganGan
